import Mathlib

/-!
# Masson polymer equations for the activity of MO in MO–SiO₂ melts

A melt of MO and SiO₂ consists of M²⁺, O²⁻ and ring-free silicate ions built from SiO₄ units. X is the mole fraction of SiO₂, and a is the activity of MO relative to pure liquid MO, equal to the anion fraction of O²⁻. Each unit has one donor site and q acceptor sites for bridges (q = 1 for linear chains, q = 3 for branched ions). k is the equilibrium constant of 2 SiO₄⁴⁻ = Si₂O₇⁶⁻ + O²⁻, and u = k(1 − a)/(qa) is the statistical weight of an occupied acceptor site relative to a free one.

With S moles of silicon per mole of anions, the composition balance 1/X = 2 + 1/S and the mass-action result (1 − a)/S = 1 − qu/(1 + u) are premises.
-/

open Real

namespace MassonPolymerEquationsForTheActivity

/-- The expression 2 + [1 − qu/(1 + u)]/(1 − a) for 1/X, with u = k(1 − a)/(qa), equals 2 + 1/(1 − a) − q/[1 + a(q/k − 1)]. -/
theorem inv_mole_fraction_eq_in_activity_and_k (a k q u : ℝ) (ha : 0 < a) (hk : 0 < k) (hq : 0 < q) (hne : 1 - a ≠ 0) (hne1 : 1 + u ≠ 0)
    (hne2 : 1 + a * (q / k - 1) ≠ 0) (eu : u = k * (1 - a) / (q * a)) :
    2 + (1 - q * u / (1 + u)) / (1 - a) = 2 + 1 / (1 - a) - q / (1 + a * (q / k - 1)) := by
  subst eu
  field_simp
  ring

/-- The activity a = (1 − 3X)/(1 − 2X) satisfies 1/X = 2 + 1/(1 − a), the composition equation of a melt in which every silicate ion is a single SiO₄⁴⁻ unit. -/
theorem monomer_melt_activity_satisfies_composition_equation (X : ℝ) (hX : 0 < X) (hne : 1 - (1 - 3 * X) / (1 - 2 * X) ≠ 0) (hne1 : 1 - 2 * X ≠ 0) :
    2 + 1 / (1 - (1 - 3 * X) / (1 - 2 * X)) = 1 / X := by
  grind

end MassonPolymerEquationsForTheActivity
